import Mathlib

/-!
# Born, Szigeti and Callen charges of a cubic polar insulator

A cubic polar insulator with two atoms per cell responds linearly, without damping or retardation. The sample is an ellipsoid in vacuum without free charge.

Z is the Born charge in units of the elementary charge q, Om the cell volume, e0 the vacuum permittivity, m the reduced mass, u the relative sublattice displacement, wT the transverse optical angular frequency, w the driving angular frequency, ei the dielectric constant at clamped nuclei, and Ks = q²/(e0·Om·m).

Along a principal axis, the macroscopic internal field Ef and the applied field X obey Ef = X−L·P/e0, with depolarisation factor L and polarisation P = q·Z·u/Om+e0·(ei−1)·Ef. The dielectric function is ε = ei+Ks·Z²/(wT²−w²). The effective charge Z(L) = Z/(1+L·(ei−1)) is the Szigeti charge at L = 1/3 (sphere) and the Callen charge at L = 1 (longitudinal mode).
-/

open Real

namespace BornSzigetiAndCallenChargesOf

/-- Minus the derivative of the electric enthalpy per cell with respect to u, at fixed macroscopic field, is the restoring force −m·wT²·u plus the electric force q·Z·Ef. -/
theorem force_from_electric_enthalpy (Z q Om e0 m wT u Ef ei : ℝ) (hZ : 0 < Z) (hq : 0 < q) (hOm : 0 < Om) (he0 : 0 < e0)
    (hm : 0 < m) (hwT : 0 < wT) (hei : 0 < ei) :
    -deriv (fun u ↦ m * wT ^ 2 * u ^ 2 / 2 - q * Z * u * Ef - Om * e0 * (ei - 1) * Ef ^ 2 / 2) u = (-m) * wT ^ 2 * u + q * Z * Ef := by
  have hder : HasDerivAt (fun u ↦ m * wT ^ 2 * u ^ 2 / 2 - q * Z * u * Ef - Om * e0 * (ei - 1) * Ef ^ 2 / 2) _ u :=
    (((((hasDerivAt_id' _).fun_pow 2).const_mul (m * wT ^ 2)).div_const 2).fun_sub (((hasDerivAt_id' _).const_mul (q * Z)).mul_const Ef)).sub_const (Om * e0 * (ei - 1) * Ef ^ 2 / 2)
  rw [hder.deriv]
  ring

/-- For L > 0, inserting the internal field (X − L·q·Z·u/(e0·Om))/(1 + L·(ei − 1)) into the force gives a restoring force with squared frequency wT² + L·Ks·Z²/(1 + L·(ei − 1)) plus the driving force q·Z(L)·X. -/
theorem force_in_terms_of_applied_field (Z q Om e0 m wT u X L ei : ℝ) (hZ : 0 < Z) (hq : 0 < q) (hOm : 0 < Om) (he0 : 0 < e0)
    (hm : 0 < m) (hwT : 0 < wT) (hL : 0 < L) (hei : 0 < ei) (hne : 1 + L * (ei - 1) ≠ 0) :
    (-m) * wT ^ 2 * u + q * Z * ((X - L * q * Z * u / (e0 * Om)) / (1 + L * (ei - 1))) = (-m) * (wT ^ 2 + L * (q ^ 2 / (e0 * Om * m)) * Z ^ 2 / (1 + L * (ei - 1))) * u + q * Z * X / (1 + L * (ei - 1)) := by
  field_simp
  ring

/-- With the Szigeti charge Z_S = 3·Z/(ei + 2) and the Clausius–Mossotti polarisability α = 3·e0·Om·(ei − 1)/(ei + 2), the polarisation (q·Z_S·u + α·Ef)/(Om − α/(3·e0)) of the Lorentz local-field model equals q·Z·u/Om + e0·(ei − 1)·Ef. -/
theorem local_field_polarisation_eq_macroscopic_polarisation (Z q Om e0 u Ef ei : ℝ) (hZ : 0 < Z) (hq : 0 < q) (hOm : 0 < Om) (he0 : 0 < e0)
    (hei : 0 < ei) (hne : Om - Om * (ei - 1) / (ei + 2) ≠ 0) :
    (q * (3 * Z / (ei + 2)) * u + 3 * e0 * Om * (ei - 1) / (ei + 2) * Ef) / (Om - Om * (ei - 1) / (ei + 2)) = q * Z * u / Om + e0 * (ei - 1) * Ef := by
  field_simp
  ring

/-- The Szigeti charge Z_S = Z(1/3), the Born charge Z and the Callen charge Z_C = Z/ei satisfy 3/Z_S = 2/Z + 1/Z_C. -/
theorem szigeti_born_callen_reciprocal_relation (Z ei : ℝ) (hZ : 0 < Z) (hei : 0 < ei) (hne : Z / (1 + 1 / 3 * (ei - 1)) ≠ 0)
    (hne1 : 1 + 1 / 3 * (ei - 1) ≠ 0) :
    3 / (Z / (1 + 1 / 3 * (ei - 1))) = 2 / Z + 1 / (Z / ei) := by
  field_simp
  ring

/-- For L > 0, the response (ε − 1)/(1 + L·(ε − 1)) of an ellipsoid to the applied field equals its value at clamped nuclei plus a pole term of strength Ks·Z(L)² at the squared frequency wT² + L·Ks·Z²/(1 + L·(ei − 1)). -/
theorem ellipsoid_response_pole_form (Z wT w Ks L ei : ℝ) (hZ : 0 < Z) (hwT : 0 < wT) (hw : 0 < w) (hKs : 0 < Ks) (hL : 0 < L)
    (hei : 0 < ei) (hne : 1 + L * (ei + Ks * Z ^ 2 / (wT ^ 2 - w ^ 2) - 1) ≠ 0)
    (hne1 : wT ^ 2 - w ^ 2 ≠ 0) (hne2 : 1 + L * (ei - 1) ≠ 0)
    (hne3 : wT ^ 2 + L * Ks * Z ^ 2 / (1 + L * (ei - 1)) - w ^ 2 ≠ 0) :
    (ei + Ks * Z ^ 2 / (wT ^ 2 - w ^ 2) - 1) / (1 + L * (ei + Ks * Z ^ 2 / (wT ^ 2 - w ^ 2) - 1)) = (ei - 1) / (1 + L * (ei - 1)) + Ks * (Z / (1 + L * (ei - 1))) ^ 2 / (wT ^ 2 + L * Ks * Z ^ 2 / (1 + L * (ei - 1)) - w ^ 2) := by
  grind

/-- The inverse dielectric function 1/ε equals 1/ei minus a pole term at the squared longitudinal optical frequency wT² + Ks·Z²/ei. Its strength is Ks times the square of the Callen charge Z/ei. -/
theorem inverse_dielectric_function_callen_pole (Z wT w Ks ei : ℝ) (hZ : 0 < Z) (hwT : 0 < wT) (hw : 0 < w) (hKs : 0 < Ks) (hei : 0 < ei)
    (hne : ei + Ks * Z ^ 2 / (wT ^ 2 - w ^ 2) ≠ 0) (hne1 : wT ^ 2 - w ^ 2 ≠ 0)
    (hne2 : wT ^ 2 + Ks * Z ^ 2 / ei - w ^ 2 ≠ 0) :
    1 / (ei + Ks * Z ^ 2 / (wT ^ 2 - w ^ 2)) = 1 / ei - Ks * (Z / ei) ^ 2 / (wT ^ 2 + Ks * Z ^ 2 / ei - w ^ 2) := by
  grind

/-- The response 3·(ε − 1)/(ε + 2) of a sphere equals its value at clamped nuclei plus a pole term at the squared frequency wT² + Ks·Z²/(ei + 2). Its strength is Ks times the square of the Szigeti charge 3·Z/(ei + 2). -/
theorem sphere_response_szigeti_pole (Z wT w Ks ei : ℝ) (hZ : 0 < Z) (hwT : 0 < wT) (hw : 0 < w) (hKs : 0 < Ks) (hei : 0 < ei)
    (hne : ei + Ks * Z ^ 2 / (wT ^ 2 - w ^ 2) + 2 ≠ 0) (hne1 : wT ^ 2 - w ^ 2 ≠ 0)
    (hne2 : wT ^ 2 + Ks * Z ^ 2 / (ei + 2) - w ^ 2 ≠ 0) :
    3 * (ei + Ks * Z ^ 2 / (wT ^ 2 - w ^ 2) - 1) / (ei + Ks * Z ^ 2 / (wT ^ 2 - w ^ 2) + 2) = 3 * (ei - 1) / (ei + 2) + Ks * (3 * Z / (ei + 2)) ^ 2 / (wT ^ 2 + Ks * Z ^ 2 / (ei + 2) - w ^ 2) := by
  grind

/-- The squared frequency of the uniform mode of a sphere (L = 1/3) is the weighted mean of the squared transverse frequency wT² and the squared longitudinal frequency wT² + Ks·Z²/ei, with weights 2 and ei. -/
theorem sphere_frequency_sq_eq_weighted_mean (Z wT Ks ei : ℝ) (hZ : 0 < Z) (hwT : 0 < wT) (hKs : 0 < Ks) (hei : 0 < ei)
    (hne : 1 + 1 / 3 * (ei - 1) ≠ 0) :
    wT ^ 2 + 1 / 3 * Ks * Z ^ 2 / (1 + 1 / 3 * (ei - 1)) = (2 * wT ^ 2 + ei * (wT ^ 2 + Ks * Z ^ 2 / ei)) / (ei + 2) := by
  grind

end BornSzigetiAndCallenChargesOf
